import Mathlib

/-!
# Branch strengths of the rotation-induced dipole spectrum in Td and D3h

A Td or D3h molecule has no permanent dipole moment, but centrifugal distortion induces one. To leading order one constant θ fixes it: μ_x = θ(J_yJ_z + J_zJ_y) in Td and μ_x = θ(J_x² − J_y²) in D3h, with J_x, J_y, J_z the body components of angular momentum in units of ħ.

A branch strength is the squared transition moment summed over laboratory axes and all initial and final rotor states of the branch, without nuclear-spin weights. J is the rotational quantum number, treated as a positive real number. WRd and WRt are the R-branch (J → J + 1) strengths for D3h and Td, and WQd and WQt are the Q-branch (J → J) strengths for D3h and Td, each divided by the respective θ². Their closed forms are taken as hypotheses, and the theorems compare them algebraically.
-/

open Real

namespace BranchStrengthsOfTheRotationInduced

/-- In units of the respective θ², the closed form for the R-branch strength in Td is 3/2 times that in D3h. -/
theorem r_branch_strength_td_eq_three_halves_d3h (J WRd WRt : ℝ) (hJ : 0 < J)
    (eWRd : WRd = 4 * J * (J + 2) * (2 * J - 1) * (2 * J + 1) * (2 * J + 3) * (2 * J + 5) / 105)
    (eWRt : WRt = 2 * J * (J + 2) * (2 * J - 1) * (2 * J + 1) * (2 * J + 3) * (2 * J + 5) / 35) :
    WRt = 3 * WRd / 2 := by
  subst eWRt eWRd
  ring

/-- In units of the respective θ², the closed form for the Q-branch strength in Td is 3/2 times that in D3h. -/
theorem q_branch_strength_td_eq_three_halves_d3h (J WQd WQt : ℝ) (hJ : 0 < J)
    (eWQd : WQd = 2 * (J - 1) * (J + 2) * (2 * J - 1) * (2 * J + 1) ^ 2 * (2 * J + 3) / 35)
    (eWQt : WQt = 3 * (J - 1) * (J + 2) * (2 * J - 1) * (2 * J + 1) ^ 2 * (2 * J + 3) / 35) :
    WQt = 3 * WQd / 2 := by
  subst eWQt eWQd
  ring

end BranchStrengthsOfTheRotationInduced
